import Mathlib

/-!
# Error amplification in germanium condensation

A silicon–germanium film is oxidized. Only silicon is consumed, all germanium stays in the film, and both atoms occupy equal volumes. The film mixes through its thickness but not laterally. The oxide thickness is prescribed independently of composition.

Hs is the starting film thickness, xs the starting germanium fraction, Xs the oxide thickness, and rs the constant oxide thickness grown per unit film thickness consumed. The final thickness is Hs − Xs/rs, written fs for the nominal wafer site. The enrichment is G = Hs/(Hs − Xs/rs). Germanium conservation gives the final fraction xs·G, valid while this is at most 1. The positive length ds is, depending on the theorem, an extra oxide thickness, a site's excess starting thickness, or the full width of the range of starting thicknesses. Each derivative holds the others among Hs, xs, Xs and rs fixed.
-/

open Real

namespace ErrorAmplificationInGermaniumCondensation

/-- The derivative of the final germanium fraction with respect to the starting fraction xs equals the enrichment G. -/
theorem final_fraction_deriv_starting_fraction (Hs Xs rs xs : ℝ) (hHs : 0 < Hs) (hXs : 0 < Xs) (hrs : 0 < rs) (hxs : 0 < xs)
    (hne : Hs - Xs / rs ≠ 0) :
    deriv (fun xs ↦ xs * Hs / (Hs - Xs / rs)) xs = Hs / (Hs - Xs / rs) := by
  have hder : HasDerivAt (fun xs ↦ xs * Hs / (Hs - Xs / rs)) _ xs :=
    ((hasDerivAt_id' _).mul_const Hs).div_const (Hs - Xs / rs)
  rw [hder.deriv]
  ring

/-- The derivative of the final germanium fraction with respect to the oxide thickness Xs equals that fraction divided by the product of rs and the final thickness. -/
theorem final_fraction_deriv_oxide_thickness (Hs Xs rs xs : ℝ) (hHs : 0 < Hs) (hXs : 0 < Xs) (hrs : 0 < rs) (hxs : 0 < xs)
    (hne : Hs - Xs / rs ≠ 0) (hne1 : rs * (Hs - Xs / rs) ≠ 0) :
    deriv (fun Xs ↦ xs * Hs / (Hs - Xs / rs)) Xs = xs * Hs / (Hs - Xs / rs) / (rs * (Hs - Xs / rs)) := by
  have hder : HasDerivAt (fun Xs ↦ xs * Hs / (Hs - Xs / rs)) _ Xs :=
    (hasDerivAt_const _ (xs * Hs)).fun_div (((hasDerivAt_id' _).div_const rs).const_sub Hs) hne
  rw [hder.deriv]
  field_simp
  ring

/-- At fixed oxide thickness, the derivative of the final germanium fraction with respect to the starting thickness Hs equals minus that fraction times (1/final thickness − 1/Hs). -/
theorem final_fraction_deriv_starting_thickness (Hs Xs rs xs : ℝ) (hHs : 0 < Hs) (hXs : 0 < Xs) (hrs : 0 < rs) (hxs : 0 < xs)
    (hne : Hs - Xs / rs ≠ 0) :
    deriv (fun Hs ↦ xs * Hs / (Hs - Xs / rs)) Hs = (-(xs * Hs / (Hs - Xs / rs))) * (1 / (Hs - Xs / rs) - 1 / Hs) := by
  have hder : HasDerivAt (fun Hs ↦ xs * Hs / (Hs - Xs / rs)) _ Hs :=
    ((hasDerivAt_id' _).const_mul xs).fun_div ((hasDerivAt_id' _).sub_const (Xs / rs)) hne
  rw [hder.deriv]
  grind

/-- The relative sensitivity of the enrichment to the oxide thickness, (Xs/G)·∂G/∂Xs, equals G − 1. -/
theorem enrichment_relative_sensitivity_to_oxide_thickness (Hs Xs rs : ℝ) (hHs : 0 < Hs) (hXs : 0 < Xs) (hrs : 0 < rs)
    (hne : Hs / (Hs - Xs / rs) ≠ 0) (hne1 : Hs - Xs / rs ≠ 0) :
    Xs * deriv (fun Xs ↦ Hs / (Hs - Xs / rs)) Xs / (Hs / (Hs - Xs / rs)) = Hs / (Hs - Xs / rs) - 1 := by
  have hder : HasDerivAt (fun Xs ↦ Hs / (Hs - Xs / rs)) _ Xs :=
    (hasDerivAt_const _ Hs).fun_div (((hasDerivAt_id' _).div_const rs).const_sub Hs) hne1
  rw [hder.deriv]
  grind

/-- At fixed oxide thickness, the relative sensitivity of the enrichment to the starting thickness, (Hs/G)·∂G/∂Hs, equals −(G − 1). -/
theorem enrichment_relative_sensitivity_to_starting_thickness (Hs Xs rs : ℝ) (hHs : 0 < Hs) (hXs : 0 < Xs) (hrs : 0 < rs)
    (hne : Hs / (Hs - Xs / rs) ≠ 0) (hne1 : Hs - Xs / rs ≠ 0) :
    Hs * deriv (fun Hs ↦ Hs / (Hs - Xs / rs)) Hs / (Hs / (Hs - Xs / rs)) = -(Hs / (Hs - Xs / rs) - 1) := by
  have hder : HasDerivAt (fun Hs ↦ Hs / (Hs - Xs / rs)) _ Hs :=
    (hasDerivAt_id' _).fun_div ((hasDerivAt_id' _).sub_const (Xs / rs)) hne1
  rw [hder.deriv]
  grind

/-- For an oxide thicker by ds, the relative change of the final germanium fraction, written as the old final thickness over the new one minus 1, equals ds/(rs·(Hs − Xs/rs) − ds). -/
theorem relative_fraction_change_for_thicker_oxide (Hs Xs rs ds : ℝ) (hHs : 0 < Hs) (hXs : 0 < Xs) (hrs : 0 < rs) (hds : 0 < ds)
    (hne : Hs - (Xs + ds) / rs ≠ 0) (hne1 : rs * (Hs - Xs / rs) - ds ≠ 0) :
    (Hs - Xs / rs) / (Hs - (Xs + ds) / rs) - 1 = ds / (rs * (Hs - Xs / rs) - ds) := by
  grind

/-- Under the same oxide, a site that starts and ends thicker than the nominal site by ds has an enrichment, and hence a final germanium fraction, that differs from the nominal one by the relative amount −(1/fs − 1/Hs)·ds/(1 + ds/fs). -/
theorem relative_fraction_change_at_thicker_site (Hs ds fs : ℝ) (hHs : 0 < Hs) (hds : 0 < ds) (hfs : 0 < fs) :
    (Hs + ds) / (fs + ds) / (Hs / fs) - 1 = (-(1 / fs - 1 / Hs)) * ds / (1 + ds / fs) := by
  field_simp
  ring

/-- For starting thicknesses from Hs − ds/2 to Hs + ds/2 under a uniform oxide, the final germanium fraction at the thinnest site minus that at the thickest equals xs·(Hs − fs)·ds/(fs² − ds²/4). -/
theorem final_fraction_spread_under_uniform_oxide (Hs xs ds fs : ℝ) (hHs : 0 < Hs) (hxs : 0 < xs) (hds : 0 < ds) (hfs : 0 < fs)
    (hne : fs - ds / 2 ≠ 0) (hne1 : fs ^ 2 - ds ^ 2 / 4 ≠ 0) :
    xs * (Hs - ds / 2) / (fs - ds / 2) - xs * (Hs + ds / 2) / (fs + ds / 2) = xs * (Hs - fs) * ds / (fs ^ 2 - ds ^ 2 / 4) := by
  grind

/-- A site that starts thicker by ds and receives the nominal oxide thickness rs·(Hs − fs) plus rs·(1 − fs/Hs)·ds, that is, an oxide proportional to its starting thickness, ends with the nominal germanium fraction xs·Hs/fs. -/
theorem proportional_oxide_gives_nominal_final_fraction (Hs rs xs ds fs : ℝ) (hHs : 0 < Hs) (hrs : 0 < rs) (hxs : 0 < xs) (hds : 0 < ds)
    (hfs : 0 < fs) (hne : Hs + ds - (rs * (Hs - fs) + rs * (1 - fs / Hs) * ds) / rs ≠ 0) :
    xs * (Hs + ds) / (Hs + ds - (rs * (Hs - fs) + rs * (1 - fs / Hs) * ds) / rs) = xs * Hs / fs := by
  grind

end ErrorAmplificationInGermaniumCondensation
